import Mathlib

/-!
# Channel potential and junction amplitude in a double-gate transistor with finite contact doping

An undoped double-gate transistor channel lies between a source junction at x = 0 and a drain junction at x = L. The potential is uniform across the film, and mobile charge in the channel is neglected. The deviation of the potential from its long-channel value is a sum of two exponentials with decay length lam: P is the amplitude of the one decaying from the source, Q of the one decaying from the drain.

Source and drain have a uniform donor density N and are depleted next to the abrupt junctions. For either junction, with the influence of the other neglected, a is the potential of the neutral contact minus the long-channel potential, and Aa is the amplitude belonging to this step. The doping enters through the voltage v = q·N·lam²/ε, with elementary charge q and film permittivity ε.
-/

open Real

namespace ChannelPotentialAndJunctionAmplitudeIn

/-- At the source junction, the derivative of the two-exponential potential deviation with respect to position x is −(P − Q·exp(−L/lam))/lam. -/
theorem channel_potential_slope_at_source_junction (lam L P Q : ℝ) (hlam : 0 < lam) (hL : 0 < L) (hP : 0 < P) (hQ : 0 < Q) :
    deriv (fun x ↦ P * exp ((-x) / lam) + Q * exp ((-(L - x)) / lam)) 0 = (-(P - Q * exp ((-L) / lam))) / lam := by
  have hder : HasDerivAt (fun x ↦ P * exp ((-x) / lam) + Q * exp ((-(L - x)) / lam)) _ 0 :=
    (((hasDerivAt_id' _).fun_neg.div_const lam).exp.const_mul P).fun_add ((((hasDerivAt_id' _).const_sub L).fun_neg.div_const lam).exp.const_mul Q)
  rw [hder.deriv]
  simp
  ring

/-- The amplitude v·(√(1 + 2a/v) − 1) has the derivative 1/(1 + Aa/v) with respect to the potential step a, where Aa is the amplitude at that step. -/
theorem deriv_junction_amplitude_wrt_potential_step (a v Aa : ℝ) (ha : 0 < a) (hv : 0 < v) (hne : 1 + Aa / v ≠ 0)
    (eAa : Aa = v * (√(1 + 2 * a / v) - 1)) :
    deriv (fun a ↦ v * (√(1 + 2 * a / v) - 1)) a = 1 / (1 + Aa / v) := by
  subst eAa
  have hder : HasDerivAt (fun a ↦ v * (√(1 + 2 * a / v) - 1)) _ a :=
    ((((((hasDerivAt_id' _).const_mul 2).div_const v).const_add 1).sqrt (by positivity)).sub_const 1).const_mul v
  rw [hder.deriv]
  grind

end ChannelPotentialAndJunctionAmplitudeIn
